import Mathlib

/-!
# Metal-half mass gain and the half-cycle mass ratio in atomic layer deposition

An atomic layer deposition cycle has a metal half (pulse of precursor MLₙ and purge) followed by a water half. In the metal half, intact ligands L leave as HL, each removing one surface hydrogen; no water is exchanged net.

aM, aL and aH are the masses of M, L and H; n is the number of ligands per precursor molecule; sP = aM + n·aL and sA = aH + aL are the masses of MLₙ and HL. Per retained metal atom, xs is the number of HL molecules released in the metal half and g1 is that half's mass gain, taken as g1 = aM + (n − xs)·aL − xs·aH.

za, zb and zc are the masses per area before the metal half, after it, and after the water half. Rf = (zb − za)/(zc − za) is the ratio of metal-half gain to nonzero full-cycle gain.
-/

open Real

namespace MetalHalfMassGainAndThe

/-- With zb and zc fixed, the derivative of the ratio Rf with respect to the mass za before the metal half is Rf − 1 divided by the full-cycle gain zc − za. -/
theorem deriv_mass_ratio_wrt_initial_mass (za zb zc Rf : ℝ) (hza : 0 < za) (hzb : 0 < zb) (hzc : 0 < zc) (hne : zc - za ≠ 0)
    (eRf : Rf = (zb - za) / (zc - za)) :
    deriv (fun za ↦ (zb - za) / (zc - za)) za = (Rf - 1) / (zc - za) := by
  subst eRf
  have hder : HasDerivAt (fun za ↦ (zb - za) / (zc - za)) _ za :=
    ((hasDerivAt_id' _).const_sub zb).fun_div ((hasDerivAt_id' _).const_sub zc) hne
  rw [hder.deriv]
  field_simp
  ring

/-- With za and zb fixed, the derivative of the ratio Rf with respect to the mass zc after the water half is −Rf divided by the full-cycle gain zc − za. -/
theorem deriv_mass_ratio_wrt_final_mass (za zb zc Rf : ℝ) (hza : 0 < za) (hzb : 0 < zb) (hzc : 0 < zc) (hne : zc - za ≠ 0)
    (eRf : Rf = (zb - za) / (zc - za)) :
    deriv (fun zc ↦ (zb - za) / (zc - za)) zc = (-Rf) / (zc - za) := by
  subst eRf
  have hder : HasDerivAt (fun zc ↦ (zb - za) / (zc - za)) _ zc :=
    (hasDerivAt_const _ (zb - za)).fun_div ((hasDerivAt_id' _).sub_const za) hne
  rw [hder.deriv]
  field_simp
  ring

end MetalHalfMassGainAndThe
